import Mathlib

/-!
# Growth of a reacting layer with a finite interface reaction rate, and the function that locates its peak force

A planar layer, such as Pd₂Si, grows isothermally from zero thickness. One species crosses it by quasi-steady diffusion (diffusivity Dm) and is consumed at one interface by a first-order reaction (rate constant kr), both independent of stress. Its fixed supply-side concentration is cs, and ce is its concentration in equilibrium with the reacting interface. hh is the layer thickness, tt the time, ls = Dm/kr the reaction length, and Ks = 2Ω·Dm·(cs − ce) the growth constant, with Ω the product volume per atom delivered.

Each slice forms with the same stress and, at fixed in-plane strain, relaxes as a Maxwell body with relaxation time τ. With w = (hh + ls)/√(Ks·τ), the layer's force per unit width peaks in magnitude where P(w) = G(ls/√(Ks·τ)). Here G(w) = ∫₀ʷ exp(u²) du and P(w) = G(w) − exp(w²)/(2w).
-/

open Real

namespace GrowthOfAReactingLayerWith

/-- At the interface concentration cᵢ = (Dm·cs/hh + kr·ce)/(Dm/hh + kr), the diffusive flux Dm·(cs − cᵢ)/hh equals the reaction rate per unit area, kr·(cᵢ − ce). -/
theorem interface_concentration_balances_diffusion_and_reaction (Dm kr cs ce hh : ℝ) (hDm : 0 < Dm) (hkr : 0 < kr) (hcs : 0 < cs) (hce : 0 < ce)
    (hhh : 0 < hh) :
    Dm * (cs - (Dm * cs / hh + kr * ce) / (Dm / hh + kr)) / hh = kr * ((Dm * cs / hh + kr * ce) / (Dm / hh + kr) - ce) := by
  field_simp
  ring

/-- At the interface concentration cᵢ = (Dm·cs/hh + kr·ce)/(Dm/hh + kr), the diffusive flux equals cs − ce divided by the sum of the diffusion resistance hh/Dm and the reaction resistance 1/kr. -/
theorem diffusion_and_reaction_resistances_add (Dm kr cs ce hh : ℝ) (hDm : 0 < Dm) (hkr : 0 < kr) (hcs : 0 < cs) (hce : 0 < ce)
    (hhh : 0 < hh) :
    Dm * (cs - (Dm * cs / hh + kr * ce) / (Dm / hh + kr)) / hh = (cs - ce) / (hh / Dm + 1 / kr) := by
  field_simp
  ring

/-- The flux through the two resistances in series equals 2·Dm·(cs − ce)/(2·(hh + Dm/kr)), in which the reaction length Dm/kr adds to the layer thickness. -/
theorem flux_in_terms_of_reaction_length (Dm kr cs ce hh : ℝ) (hDm : 0 < Dm) (hkr : 0 < kr) (hcs : 0 < cs) (hce : 0 < ce)
    (hhh : 0 < hh) :
    (cs - ce) / (hh / Dm + 1 / kr) = 2 * Dm * (cs - ce) / (2 * (hh + Dm / kr)) := by
  field_simp

/-- At positive times, the thickness h = √(Ks·tt + ls²) − ls satisfies the growth equation dh/d(tt) = Ks/(2·(h + ls)). -/
theorem thickness_solves_linear_parabolic_growth_equation (tt Ks ls : ℝ) (htt : 0 < tt) (hKs : 0 < Ks) (hls : 0 < ls)
    (hne : 2 * (√(Ks * tt + ls ^ 2) - ls + ls) ≠ 0) :
    deriv (fun tt ↦ √(Ks * tt + ls ^ 2) - ls) tt = Ks / (2 * (√(Ks * tt + ls ^ 2) - ls + ls)) := by
  have hder : HasDerivAt (fun tt ↦ √(Ks * tt + ls ^ 2) - ls) _ tt :=
    ((((hasDerivAt_id' _).const_mul Ks).add_const (ls ^ 2)).sqrt (by positivity)).sub_const ls
  rw [hder.deriv]
  ring

/-- For w > 0, exp(w²) minus the derivative of exp(w²)/(2w) with respect to w equals exp(w²)/(2w²). As exp(w²) is G′(w), this difference is the slope P′(w). -/
theorem slope_of_peak_condition_function (w : ℝ) (hw : 0 < w) :
    exp (w ^ 2) - deriv (fun w ↦ exp (w ^ 2) / (2 * w)) w = exp (w ^ 2) / (2 * w ^ 2) := by
  have hder : HasDerivAt (fun w ↦ exp (w ^ 2) / (2 * w)) _ w :=
    ((hasDerivAt_id' _).fun_pow 2).exp.fun_div ((hasDerivAt_id' _).const_mul 2) (by positivity)
  rw [hder.deriv]
  field_simp
  ring

/-- For w > 0, the derivative of the slope P′(w) = exp(w²)/(2w²) with respect to w, divided by that slope, equals 2w − 2/w. -/
theorem logarithmic_derivative_of_peak_condition_slope (w : ℝ) (hw : 0 < w) :
    deriv (fun w ↦ exp (w ^ 2) / (2 * w ^ 2)) w / (exp (w ^ 2) / (2 * w ^ 2)) = 2 * w - 2 / w := by
  have hder : HasDerivAt (fun w ↦ exp (w ^ 2) / (2 * w ^ 2)) _ w :=
    ((hasDerivAt_id' _).fun_pow 2).exp.fun_div (((hasDerivAt_id' _).fun_pow 2).const_mul 2) (by positivity)
  rw [hder.deriv]
  field_simp
  ring

end GrowthOfAReactingLayerWith
